import Mathlib

/-!
# Bending modulus and centre deflection of a clamped germanium sheet

A germanium sheet with (001) faces and its length along [110] is clamped at both ends and pulled down by the capillary pressure of water beneath it. It bends as a thin plate with small slopes, with zero strain across its width and zero stress normal to its faces. Stretching and built-in stress are omitted, and the load is uniform.

The symbols a1, a2, a3 are the cubic elastic constants C₁₁, C₁₂, C₄₄, and q is the strain along [110]. Zero normal stress fixes the normal strain at −a2·q/a1. Y is the bending modulus E′, t the thickness, L the length between the clamps, and p the pressure. The bending stiffness per unit width is D = Y·t³/12. The downward deflection at distance x from mid-length is taken as the clamped-plate solution w(x) = p/(24D)·(L²/4 − x²)².
-/

open Real

namespace BendingModulusAndCentreDeflectionOf

/-- With the normal strain −C₁₂q/C₁₁ inserted, the elastic energy density for a strain q along [110] equals E′q²/2, where E′ = (C₁₁ + C₁₂)/2 + C₄₄ − C₁₂²/C₁₁. -/
theorem energy_density_in_terms_of_bending_modulus (a1 a2 a3 q : ℝ) (ha1 : 0 < a1) (ha2 : 0 < a2) (ha3 : 0 < a3) (hq : 0 < q) :
    a1 / 2 * (q ^ 2 / 2 + ((-a2) * q / a1) ^ 2) + a2 * (q ^ 2 / 4 + q * ((-a2) * q / a1)) + a3 * q ^ 2 / 2 = q ^ 2 / 2 * ((a1 + a2) / 2 + a3 - a2 ^ 2 / a1) := by
  field_simp
  ring

/-- The deflection profile p/(24D)·(L²/4 − x²)², with D = Y·t³/12, takes the value p·L⁴/(32·Y·t³) at the centre x = 0. -/
theorem centre_deflection_of_clamped_sheet (Y t L p : ℝ) (hY : 0 < Y) (ht : 0 < t) (hL : 0 < L) (hp : 0 < p) :
    p / (24 * (Y * t ^ 3 / 12)) * (L ^ 2 / 4 - 0 ^ 2) ^ 2 = p * L ^ 4 / (32 * Y * t ^ 3) := by
  ring

end BendingModulusAndCentreDeflectionOf
